import Mathlib

/-!
# Incubation delay of copper deposition on a seeded TaN surface

Copper is deposited on TaN, and a fraction q of the surface already carries copper seeds at time t = 0. The seeds act like any other copper-covered area. The covered fraction cov is assumed to grow at the rate (k1 + k2·cov)(1 − cov). Here k1 is the constant rate constant for covering TaN without help from copper, and k2 the one for covering it with help from copper already present. Ac is the value of (k1 + k2·cov)/(1 − cov) at t = 0.

The incubation delay is the time lost to incomplete coverage, ∫(1 − cov) dt from t = 0 to ∞, and equals ln((k1 + k2)/(k1 + k2·q))/k2. The head start is the time an initially bare surface needs to reach the coverage q, and equals ln((1 + k2·q/k1)/(1 − q))/(k1 + k2).
-/

open Real

namespace IncubationDelayOfCopperDepositionOn

/-- The explicit expression cov for the copper coverage at time t satisfies the rate equation: its time derivative is (k1 + k2·cov)(1 − cov). -/
theorem coverage_satisfies_rate_equation (k1 k2 t q Ac cov : ℝ) (hk1 : 0 < k1) (hk2 : 0 < k2) (ht : 0 < t) (hq : 0 < q)
    (hne : 1 - q ≠ 0) (hne1 : Ac * exp ((k1 + k2) * t) + k2 ≠ 0)
    (hne2 : (k1 + k2 * q) / (1 - q) * exp ((k1 + k2) * t) + k2 ≠ 0)
    (eAc : Ac = (k1 + k2 * q) / (1 - q))
    (ecov : cov = (Ac * exp ((k1 + k2) * t) - k1) / (Ac * exp ((k1 + k2) * t) + k2)) :
    deriv (fun t ↦ ((k1 + k2 * q) / (1 - q) * exp ((k1 + k2) * t) - k1) / ((k1 + k2 * q) / (1 - q) * exp ((k1 + k2) * t) + k2)) t = (k1 + k2 * cov) * (1 - cov) := by
  subst ecov eAc
  have hder : HasDerivAt (fun t ↦ ((k1 + k2 * q) / (1 - q) * exp ((k1 + k2) * t) - k1) / ((k1 + k2 * q) / (1 - q) * exp ((k1 + k2) * t) + k2)) _ t :=
    ((((hasDerivAt_id' _).const_mul (k1 + k2)).exp.const_mul ((k1 + k2 * q) / (1 - q))).sub_const k1).fun_div ((((hasDerivAt_id' _).const_mul (k1 + k2)).exp.const_mul ((k1 + k2 * q) / (1 - q))).add_const k2) hne2
  rw [hder.deriv]
  grind

/-- The derivative of the incubation delay with respect to the seed coverage q is −1/(k1 + k2·q). -/
theorem deriv_delay_wrt_seed_coverage (k1 k2 q : ℝ) (hk1 : 0 < k1) (hk2 : 0 < k2) (hq : 0 < q) :
    deriv (fun q ↦ log ((k1 + k2) / (k1 + k2 * q)) / k2) q = (-1) / (k1 + k2 * q) := by
  have hder : HasDerivAt (fun q ↦ log ((k1 + k2) / (k1 + k2 * q)) / k2) _ q :=
    (((hasDerivAt_const _ (k1 + k2)).fun_div (((hasDerivAt_id' _).const_mul k2).const_add k1) (by positivity)).log (by positivity)).div_const k2
  rw [hder.deriv]
  field_simp
  ring

/-- At zero seed coverage, the derivative of the incubation delay with respect to the seed coverage is −1/k1. -/
theorem deriv_delay_at_zero_seed_coverage (k1 k2 : ℝ) (hk1 : 0 < k1) (hk2 : 0 < k2) (hne : k1 + k2 * 0 ≠ 0) :
    deriv (fun q ↦ log ((k1 + k2) / (k1 + k2 * q)) / k2) 0 = (-1) / k1 := by
  have hder : HasDerivAt (fun q ↦ log ((k1 + k2) / (k1 + k2 * q)) / k2) _ 0 :=
    (((hasDerivAt_const _ (k1 + k2)).fun_div (((hasDerivAt_id' _).const_mul k2).const_add k1) (by positivity)).log (by positivity)).div_const k2
  rw [hder.deriv]
  field_simp
  ring

/-- The derivative of the head start with respect to the coverage q is 1/((k1 + k2·q)(1 − q)), the reciprocal of the covering rate at that coverage. -/
theorem deriv_head_start_wrt_seed_coverage (k1 k2 q : ℝ) (hk1 : 0 < k1) (hk2 : 0 < k2) (hq : 0 < q) (hne : 1 - q ≠ 0)
    (hne1 : (k1 + k2 * q) * (1 - q) ≠ 0) :
    deriv (fun q ↦ log ((1 + k2 * q / k1) / (1 - q)) / (k1 + k2)) q = 1 / ((k1 + k2 * q) * (1 - q)) := by
  have hder : HasDerivAt (fun q ↦ log ((1 + k2 * q / k1) / (1 - q)) / (k1 + k2)) _ q :=
    ((((((hasDerivAt_id' _).const_mul k2).div_const k1).const_add 1).fun_div ((hasDerivAt_id' _).const_sub 1) hne).log (by positivity)).div_const (k1 + k2)
  rw [hder.deriv]
  field_simp
  ring

end IncubationDelayOfCopperDepositionOn
